import Mathlib

/-!
# Stepwise electron and proton transfer to superoxide: rate expressions

Dissolved superoxide is reduced by an anion R⁻, with water as proton donor. Either the electron or the proton is transferred first, giving an intermediate that returns or goes on to product. With first-order constants a for its formation, b for return and c for conversion, a path has the stepwise constant ac/(b + c).

y and z stand for b and c. rr, qq, ww and ss are the fixed concentrations of R⁻, R, H₂O and OH⁻. K1 is the equilibrium constant of the first step of the path considered, and kk is a second-order rate constant shared by return and conversion. Inside a preassembled complex, v is their shared first-order constant. t is the absolute temperature, and g is the standard free energy change of the first step divided by the gas constant, taken as independent of t.
-/

open Real

namespace StepwiseElectronAndProtonTransferTo

/-- The derivative of yz/(y + z) with respect to the return constant y, at fixed conversion constant z, is z²/(y + z)². -/
theorem deriv_return_conversion_factor_wrt_return (y z : ℝ) (hy : 0 < y) (hz : 0 < z) :
    deriv (fun y ↦ y * z / (y + z)) y = z ^ 2 / (y + z) ^ 2 := by
  have hder : HasDerivAt (fun y ↦ y * z / (y + z)) _ y :=
    ((hasDerivAt_id' _).mul_const z).fun_div ((hasDerivAt_id' _).add_const z) (by positivity)
  rw [hder.deriv]
  ring

/-- For electron transfer first, with the same second-order constant kk for return and conversion, the stepwise constant divided by the concentration of R⁻ equals K1·kk·ww/(qq + ww). -/
theorem electron_first_stepwise_constant_per_anion (rr qq ww kk K1 : ℝ) (hrr : 0 < rr) (hqq : 0 < qq) (hww : 0 < ww) (hkk : 0 < kk)
    (hK1 : 0 < K1) :
    K1 * kk * rr * (kk * ww) / (kk * qq + kk * ww) / rr = K1 * kk * ww / (qq + ww) := by
  field_simp

/-- For proton transfer first, with the same second-order constant kk for return and conversion, the stepwise constant divided by the concentration of R⁻ equals K1·kk·ww/(ss + rr). -/
theorem proton_first_stepwise_constant_per_anion (rr ww ss kk K1 : ℝ) (hrr : 0 < rr) (hww : 0 < ww) (hss : 0 < ss) (hkk : 0 < kk)
    (hK1 : 0 < K1) :
    K1 * kk * ww * (kk * rr) / (kk * ss + kk * rr) / rr = K1 * kk * ww / (ss + rr) := by
  field_simp

/-- In a preassembled complex whose intermediate returns and converts with the same first-order constant v, the stepwise constant is K1·v/2. -/
theorem complex_stepwise_constant_of_equal_return_and_conversion (v K1 : ℝ) (hv : 0 < v) (hK1 : 0 < K1) :
    K1 * v * v / (v + v) = K1 * v / 2 := by
  field_simp
  ring

/-- The logarithmic slope with respect to temperature of t·exp(−g/t), the product of the temperature and the first step's equilibrium constant, is 1 + g/t. -/
theorem log_log_temperature_slope_of_t_mul_exp (g t : ℝ) (hg : 0 < g) (ht : 0 < t) :
    t * deriv (fun t ↦ log (t * exp ((-g) / t))) t = 1 + g / t := by
  have hder : HasDerivAt (fun t ↦ log (t * exp ((-g) / t))) _ t :=
    ((hasDerivAt_id' _).fun_mul ((hasDerivAt_const _ (-g)).fun_div (hasDerivAt_id' _) (by positivity)).exp).log (by positivity)
  rw [hder.deriv]
  field_simp
  ring

end StepwiseElectronAndProtonTransferTo
